import Mathlib

/-!
# Moment and energy identities for the plasmon limit of the electron-gas structure factor

Consider a uniform electron gas of density n at zero temperature, in atomic units, with the Coulomb interaction scaled by λ > 0. Here k is the wave number and om = √(4πnλ) the plasma frequency. M(ν) is the ν-th frequency moment of the dynamic structure factor, and M(0) = S is the static structure factor. The premises are the f-sum rule M(1) = k²/2, the relation M(−1) = k²(1 − 1/y)/(2·om²), where y is the static dielectric function, and M(3) = k²p²/2, which defines the frequency p. Perfect screening means 1/y → 0 as k → 0. In a Gaussian model of density fluctuations, the energy per wave vector contains the kinetic term k²/(8S) and the interaction term om²·S/(2k²), and is minimised at small k by S ≈ k²/(2·om). The theorems are algebraic identities in which all variables are positive.
-/

open Real

namespace MomentAndEnergyIdentitiesForThe

/-- With the sum-rule values of the moments inserted, the combination (M(3) − 2·om²·M(1) + om⁴·M(−1))/M(1), which measures the spread of the spectrum about the plasma frequency, equals p² − om² − om²/y. -/
theorem spread_about_plasma_frequency_from_moments (k y om p : ℝ) (hk : 0 < k) (hy : 0 < y) (hom : 0 < om) (hp : 0 < p) :
    (k ^ 2 * p ^ 2 / 2 - 2 * om ^ 2 * k ^ 2 / 2 + om ^ 4 * k ^ 2 / (2 * om ^ 2) * (1 - 1 / y)) / (k ^ 2 / 2) = p ^ 2 - om ^ 2 - om ^ 2 / y := by
  field_simp
  ring

/-- At S = k²/(2·om), the kinetic term k²/(8S) equals om/4. -/
theorem kinetic_term_eq_quarter_plasma_frequency (k om : ℝ) (hk : 0 < k) (hom : 0 < om) :
    k ^ 2 / (8 * (k ^ 2 / (2 * om))) = om / 4 := by
  field_simp
  ring

/-- At S = k²/(2·om), the interaction term om²·S/(2k²) equals om/4. -/
theorem interaction_term_eq_quarter_plasma_frequency (k om : ℝ) (hk : 0 < k) (hom : 0 < om) :
    om ^ 2 * (k ^ 2 / (2 * om)) / (2 * k ^ 2) = om / 4 := by
  field_simp
  ring

/-- A spectrum with one fifth of the f-sum weight k²/2 at frequency om/2 and four fifths at 2·om has M(−1) = k²/(2·om²), the value for perfect screening. -/
theorem two_line_spectrum_inverse_moment_eq_perfect_screening_value (k om : ℝ) (hk : 0 < k) (hom : 0 < om) :
    k ^ 2 / 2 * (1 / 5 / (om / 2) ^ 2 + 4 / 5 / (2 * om) ^ 2) = k ^ 2 / (2 * om ^ 2) := by
  ring

/-- A spectrum with one fifth of the f-sum weight k²/2 at frequency om/2 and four fifths at 2·om has M(0) equal to four fifths of the plasmon value k²/(2·om). -/
theorem two_line_spectrum_structure_factor_eq_four_fifths_plasmon_value (k om : ℝ) (hk : 0 < k) (hom : 0 < om) :
    k ^ 2 / 2 * (1 / 5 / (om / 2) + 4 / 5 / (2 * om)) = 4 / 5 * k ^ 2 / (2 * om) := by
  ring

end MomentAndEnergyIdentitiesForThe
